import Mathlib

/-!
# Field enhancement at a rounded floating-gate edge

The rounded edge of a floating gate is a circular arc of radius r. A dielectric of thickness t separates it from the control gate, a concentric arc of radius r + t. The dielectric has uniform permittivity and contains no charge. The potential is 0 on the floating gate and v on the control gate, and is assumed to depend only on rho, the distance from the axis of the arcs. It is then v · log(rho / r) / log(1 + t / r), where log is the natural logarithm. The field magnitude is the derivative of this potential with respect to rho, and v / t is the field between flat gates a distance t apart. The ratio t / r is called x, and the enhancement factor x / log(1 + x) is the field at the floating-gate surface divided by v / t.
-/

open Real

namespace FieldEnhancementAtARoundedFloating

/-- For the logarithmic potential between the concentric arcs, the field at the floating-gate surface divided by the planar field v / t is (t / r) / log(1 + t / r). -/
theorem surface_field_div_planar_field (r t v : ℝ) (hr : 0 < r) (ht : 0 < t) (hv : 0 < v) (hne : log (1 + t / r) ≠ 0) :
    deriv (fun rho ↦ v * log (rho / r) / log (1 + t / r)) r / (v / t) = t / r / log (1 + t / r) := by
  have hder : HasDerivAt (fun rho ↦ v * log (rho / r) / log (1 + t / r)) _ r :=
    ((((hasDerivAt_id' _).div_const r).log (by positivity)).const_mul v).div_const (log (1 + t / r))
  rw [hder.deriv]
  field_simp

/-- The derivative of the logarithm of the enhancement factor x / log(1 + x) with respect to x, multiplied by x, is 1 − x / ((1 + x) · log(1 + x)). -/
theorem logarithmic_sensitivity_of_enhancement_factor (x : ℝ) (hx : 0 < x) (hne : log (1 + x) ≠ 0) (hne1 : (1 + x) * log (1 + x) ≠ 0) :
    x * deriv (fun x ↦ log (x / log (1 + x))) x = 1 - x / ((1 + x) * log (1 + x)) := by
  have hder : HasDerivAt (fun x ↦ log (x / log (1 + x))) _ x :=
    ((hasDerivAt_id' _).fun_div (((hasDerivAt_id' _).const_add 1).log (by positivity)) hne).log (by positivity)
  rw [hder.deriv]
  field_simp

end FieldEnhancementAtARoundedFloating
